import Mathlib

/-!
# Force densities for an electron swinging in a quantum wire

An electron of effective mass ms moves along a quantum wire, with position x and time t; hb is ħ. It starts in the ground state of a parabolic well of angular frequency om centred at Am. At t = 0 the well is moved suddenly to the origin, giving the potential energy vs = ms·om²·x²/2. The constants hb, ms, om and Am are positive.

The resulting coherent state is taken as given. Its centre is Xs = Am·cos(om·t), its velocity is us = −Am·om·sin(om·t), and xis = x − Xs is the displacement from the centre. With the squared oscillator length l2 = hb/(ms·om), the density per unit length is ns = exp(−xis²/l2)/√(π·l2). The particle current is ns·us, and the stress integrated over the cross-section is ns·(ms·us² + hb·om/2). Under derivatives, density, current and stress are written out as functions of x and t.
-/

open Real

namespace ForceDensitiesForAnElectronSwinging

/-- The force density from the stress, minus the x-derivative of ns·(ms·us² + hb·om/2), equals (ms·om²·xis + 2·ms·us²·xis/l2)·ns. -/
theorem stress_force_density (x t hb ms om Am l2 Xs xis ns us : ℝ) (hhb : 0 < hb) (hms : 0 < ms) (hom : 0 < om)
    (hAm : 0 < Am) (el2 : l2 = hb / (ms * om)) (eXs : Xs = Am * cos (om * t))
    (exis : xis = x - Xs) (ens : ns = exp ((-xis ^ 2) / l2) / √(π * l2))
    (eus : us = (-Am) * om * sin (om * t)) :
    -deriv (fun x ↦ exp ((-(x - Am * cos (om * t)) ^ 2) / (hb / (ms * om))) / √(π * (hb / (ms * om))) * (ms * ((-Am) * om * sin (om * t)) ^ 2 + hb * om / 2)) x = (ms * om ^ 2 * xis + 2 * ms * us ^ 2 * xis / l2) * ns := by
  subst eus ens exis eXs el2
  have hder : HasDerivAt (fun x ↦ exp ((-(x - Am * cos (om * t)) ^ 2) / (hb / (ms * om))) / √(π * (hb / (ms * om))) * (ms * ((-Am) * om * sin (om * t)) ^ 2 + hb * om / 2)) _ x :=
    (((((hasDerivAt_id' _).sub_const (Am * cos (om * t))).fun_pow 2).fun_neg.div_const (hb / (ms * om))).exp.div_const (√(π * (hb / (ms * om))))).mul_const (ms * ((-Am) * om * sin (om * t)) ^ 2 + hb * om / 2)
  rw [hder.deriv]
  field_simp
  ring

/-- The mass times the time derivative of the particle current ns·us at fixed x equals (−ms·om²·Xs + 2·ms·us²·xis/l2)·ns. -/
theorem rate_of_change_of_momentum_density (x t hb ms om Am Xs l2 xis ns us : ℝ) (hhb : 0 < hb) (hms : 0 < ms) (hom : 0 < om)
    (hAm : 0 < Am) (eXs : Xs = Am * cos (om * t)) (el2 : l2 = hb / (ms * om))
    (exis : xis = x - Xs) (ens : ns = exp ((-xis ^ 2) / l2) / √(π * l2))
    (eus : us = (-Am) * om * sin (om * t)) :
    ms * deriv (fun t ↦ exp ((-(x - Am * cos (om * t)) ^ 2) / (hb / (ms * om))) / √(π * (hb / (ms * om))) * ((-Am) * om * sin (om * t))) t = ((-ms) * om ^ 2 * Xs + 2 * ms * us ^ 2 * xis / l2) * ns := by
  subst eus ens exis el2 eXs
  have hder : HasDerivAt (fun t ↦ exp ((-(x - Am * cos (om * t)) ^ 2) / (hb / (ms * om))) / √(π * (hb / (ms * om))) * ((-Am) * om * sin (om * t))) _ t :=
    (((((((hasDerivAt_id' _).const_mul om).cos.const_mul Am).const_sub x).fun_pow 2).fun_neg.div_const (hb / (ms * om))).exp.div_const (√(π * (hb / (ms * om))))).fun_mul (((hasDerivAt_id' _).const_mul om).sin.const_mul ((-Am) * om))
  rw [hder.deriv]
  ring

/-- For the Gaussian density, ms·om²·Xs·ns minus hb·om/2 times the x-derivative of ns equals the density times ms·om²·x, the slope of the well centred at the origin. -/
theorem density_and_gradient_give_density_times_well_slope (x t hb ms om Am Xs l2 xis ns : ℝ) (hhb : 0 < hb) (hms : 0 < ms) (hom : 0 < om)
    (hAm : 0 < Am) (eXs : Xs = Am * cos (om * t)) (el2 : l2 = hb / (ms * om))
    (exis : xis = x - Xs) (ens : ns = exp ((-xis ^ 2) / l2) / √(π * l2)) :
    ms * om ^ 2 * Xs * ns - hb * om / 2 * deriv (fun x ↦ exp ((-(x - Am * cos (om * t)) ^ 2) / (hb / (ms * om))) / √(π * (hb / (ms * om)))) x = ns * ms * om ^ 2 * x := by
  subst ens exis el2 eXs
  have hder : HasDerivAt (fun x ↦ exp ((-(x - Am * cos (om * t)) ^ 2) / (hb / (ms * om))) / √(π * (hb / (ms * om)))) _ x :=
    ((((hasDerivAt_id' _).sub_const (Am * cos (om * t))).fun_pow 2).fun_neg.div_const (hb / (ms * om))).exp.div_const (√(π * (hb / (ms * om))))
  rw [hder.deriv]
  field_simp
  ring

/-- The potential energy of the well centred at the origin minus that of the well centred at Am equals ms·om²·Am·(x − Am/2). -/
theorem difference_of_wells_is_linear_in_position (x ms om Am vs : ℝ) (hms : 0 < ms) (hom : 0 < om) (hAm : 0 < Am)
    (evs : vs = ms * om ^ 2 * x ^ 2 / 2) :
    vs - ms * om ^ 2 * (x - Am) ^ 2 / 2 = ms * om ^ 2 * Am * (x - Am / 2) := by
  subst evs
  ring

end ForceDensitiesForAnElectronSwinging
